import Mathlib

/-!
# Domain walls and ageing in a random-field ferroelectric

A ferroelectric with polarisation +P or −P in cubic cells of edge a has domain walls of energy J per cell face. Reversing a cell costs a random energy of mean zero and standard deviation hs. A wall of curvature radius Rr moves by hops of disc-shaped segments. ws is the central displacement of the shortest segment whose hop persists, that is, whose released curvature energy equals its well depth.

Hops are thermally activated. A domain of initial radius R vanishes in a time proportional to the integral of exp(s²) from 0 to y = √(R/λ), where λ is the radius increase that raises the barrier by k_BT.

A field Ef along +P displaces a wall by u against the restoring energy ks·u²/2 per area. ell is ln(t/τ₀), with age t and activation prefactor τ₀. To leading order at late times, the wall permittivity is proportional to 1/ell.
-/

open Real

namespace DomainWallsAndAgeingInA

/-- The displacement ws = √(3·hs²·a·Rr/(32π·J²)) satisfies the condition for the energy minimum of a segment, ws³ = hs²·a·L²/(32π·J²), with the squared segment radius L² = 3·ws·Rr. -/
theorem persistent_hop_displacement_satisfies_well_condition (J hs a Rr ws : ℝ) (hJ : 0 < J) (hhs : 0 < hs) (ha : 0 < a) (hRr : 0 < Rr)
    (ews : ws = √(3 * hs ^ 2 * a * Rr / (32 * π * J ^ 2))) :
    ws ^ 3 = hs ^ 2 * a * (3 * ws * Rr) / (32 * π * J ^ 2) := by
  subst ews
  grind

/-- The derivative of exp(y²)/(2y), the large-y form of the integral in the vanishing time, with respect to y is exp(y²)·(1 − 1/(2y²)). -/
theorem deriv_of_asymptotic_form_of_vanishing_time_integral (y : ℝ) (hy : 0 < y) :
    deriv (fun y ↦ exp (y ^ 2) / (2 * y)) y = exp (y ^ 2) * (1 - 1 / (2 * y ^ 2)) := by
  have hder : HasDerivAt (fun y ↦ exp (y ^ 2) / (2 * y)) _ y :=
    ((hasDerivAt_id' _).fun_pow 2).exp.fun_div ((hasDerivAt_id' _).const_mul 2) (by positivity)
  rw [hder.deriv]
  field_simp
  ring

/-- The energy per wall area in the field, ks·u²/2 − 2·P·Ef·u, has zero derivative with respect to u at u = 2·P·Ef/ks. The equation is written with 1 added to both sides. -/
theorem wall_energy_stationary_at_field_displacement (P Ef ks : ℝ) (hP : 0 < P) (hEf : 0 < Ef) (hks : 0 < ks) :
    deriv (fun u ↦ ks * u ^ 2 / 2 - 2 * P * Ef * u) (2 * P * Ef / ks) + 1 = 1 := by
  have hder : HasDerivAt (fun u ↦ ks * u ^ 2 / 2 - 2 * P * Ef * u) _ (2 * P * Ef / ks) :=
    ((((hasDerivAt_id' _).fun_pow 2).const_mul ks).div_const 2).fun_sub ((hasDerivAt_id' _).const_mul (2 * P * Ef))
  rw [hder.deriv]
  grind

/-- For a permittivity that varies as 1/ell, the derivative of its logarithm with respect to ell is −1/ell. -/
theorem relative_ageing_rate_of_inverse_log_law (ell : ℝ) (hell : 0 < ell) :
    deriv (fun ell ↦ log (1 / ell)) ell = (-1) / ell := by
  have hder : HasDerivAt (fun ell ↦ log (1 / ell)) _ ell :=
    ((hasDerivAt_const _ 1).fun_div (hasDerivAt_id' _) (by positivity)).log (by positivity)
  rw [hder.deriv]
  field_simp
  ring

end DomainWallsAndAgeingInA
